import Mathlib

/-!
# Surface content of implanted reactive atoms at steady erosion

A target is sputtered at steady erosion by a constant total ion flux J. A fraction f of the ions are diatomic reactive ions; the others are inert. Both atoms of each reactive ion are implanted and stay with their metal layer until it is removed at the surface. Implantation is the only supply of reactive atoms.

Y is the mean number of metal atoms removed per incident ion. With YA for an inert ion and YB for a reactive ion, both independent of surface composition, it is (1 − f)·YA + f·YB. The ratio of reactive to metal atoms at the surface is 2f/Y.

Depth m is the number of metal atoms per unit area between the surface and the point considered. p is the probability density in m for where an implanted atom comes to rest, and a is half its mean range. A compound holds z reactive atoms per metal atom, and fz is the ion fraction at which the surface reaches this ratio.
-/

open Real

namespace SurfaceContentOfImplantedReactiveAtoms

/-- For the range profile p = m·exp(−m/a)/a², the ratio of reactive to metal atoms (2f/Y)·(1 + m/a)·exp(−m/a) satisfies the steady balance between surface recession and implantation at depth m. -/
theorem steady_depth_profile_balances_recession_and_implantation (m a f Y J p : ℝ) (hm : 0 < m) (ha : 0 < a) (hf : 0 < f) (hY : 0 < Y) (hJ : 0 < J)
    (ep : p = m * exp ((-m) / a) / a ^ 2) :
    J * Y * deriv (fun m ↦ 2 * f / Y * ((1 + m / a) * exp ((-m) / a))) m + 2 * f * J * p = 0 := by
  subst ep
  have hder : HasDerivAt (fun m ↦ 2 * f / Y * ((1 + m / a) * exp ((-m) / a))) _ m :=
    ((((hasDerivAt_id' _).div_const a).const_add 1).fun_mul ((hasDerivAt_id' _).fun_neg.div_const a).exp).const_mul (2 * f / Y)
  rw [hder.deriv]
  field_simp
  ring

/-- If the surface holds 2f/Y reactive atoms per metal atom, the atomic fraction of the reactive species among reactive and metal atoms is 2f/(Y + 2f). -/
theorem surface_atomic_fraction_from_surface_ratio (f Y : ℝ) (hf : 0 < f) (hY : 0 < Y) :
    2 * f / Y / (1 + 2 * f / Y) = 2 * f / (Y + 2 * f) := by
  field_simp

/-- The ion fraction fz = z·YA/(2 + z·(YA − YB)) satisfies the saturation condition fz = z·Y/2, where Y is the mean metal yield at that same ion fraction. -/
theorem explicit_ion_fraction_satisfies_saturation_condition (z YA YB fz : ℝ) (hz : 0 < z) (hYA : 0 < YA) (hYB : 0 < YB) (hne : 2 + z * (YA - YB) ≠ 0)
    (efz : fz = z * YA / (2 + z * (YA - YB))) :
    z * ((1 - fz) * YA + fz * YB) / 2 = fz := by
  subst efz
  field_simp
  ring

/-- The derivative of the surface ratio 2f/Y with respect to the reactive ion fraction f is 2·YA/Y², where the mean metal yield Y = (1 − f)·YA + f·YB itself varies with f. -/
theorem deriv_surface_ratio_wrt_ion_fraction (f YA YB : ℝ) (hf : 0 < f) (hYA : 0 < YA) (hYB : 0 < YB)
    (hne : (1 - f) * YA + f * YB ≠ 0) (hne1 : ((1 - f) * YA + f * YB) ^ 2 ≠ 0) :
    deriv (fun f ↦ 2 * f / ((1 - f) * YA + f * YB)) f = 2 * YA / ((1 - f) * YA + f * YB) ^ 2 := by
  have hder : HasDerivAt (fun f ↦ 2 * f / ((1 - f) * YA + f * YB)) _ f :=
    ((hasDerivAt_id' _).const_mul 2).fun_div ((((hasDerivAt_id' _).const_sub 1).mul_const YA).fun_add ((hasDerivAt_id' _).mul_const YB)) hne
  rw [hder.deriv]
  ring

end SurfaceContentOfImplantedReactiveAtoms
